import Mathlib

/-!
# Group velocity and cyclotron mass in gapped graphene

Near one valley, the electrons of gapped graphene are described by a two-band Dirac model with an isotropic dispersion. Energies are counted from midgap. The conduction band has the energy √((hb·vel)²(kx1² + ky1²) + md²), where hb is the reduced Planck constant ħ, vel is the Dirac velocity, md is half the band gap, and kx1 and ky1 are the components of the wave vector measured from the Dirac point. The symbol en is the energy of an orbit in a magnetic field. At this energy the orbit is a circle in wave-vector space with the area π(en² − md²)/(hb·vel)². The cyclotron mass is hb²/(2π) times the derivative of this area with respect to en.
-/

open Real

namespace GroupVelocityAndCyclotronMassIn

/-- The x component of the group velocity, which is the derivative of the conduction-band energy with respect to kx1 divided by ħ, equals ħ times the squared Dirac velocity times kx1, divided by the band energy. -/
theorem group_velocity_x_of_conduction_band (md hb vel kx1 ky1 : ℝ) (hmd : 0 < md) (hhb : 0 < hb) (hvel : 0 < vel) (hkx1 : 0 < kx1)
    (hky1 : 0 < ky1) :
    deriv (fun kx1 ↦ √((hb * vel) ^ 2 * (kx1 ^ 2 + ky1 ^ 2) + md ^ 2)) kx1 / hb = hb * vel ^ 2 * kx1 / √((hb * vel) ^ 2 * (kx1 ^ 2 + ky1 ^ 2) + md ^ 2) := by
  have hder : HasDerivAt (fun kx1 ↦ √((hb * vel) ^ 2 * (kx1 ^ 2 + ky1 ^ 2) + md ^ 2)) _ kx1 :=
    (((((hasDerivAt_id' _).fun_pow 2).add_const (ky1 ^ 2)).const_mul ((hb * vel) ^ 2)).add_const (md ^ 2)).sqrt (by positivity)
  rw [hder.deriv]
  field_simp
  ring

/-- The cyclotron mass, obtained from the energy derivative of the orbit's area in wave-vector space, equals the energy counted from midgap divided by the square of the Dirac velocity. -/
theorem cyclotron_mass_eq_energy_div_velocity_sq (en md hb vel : ℝ) (hen : 0 < en) (hmd : 0 < md) (hhb : 0 < hb) (hvel : 0 < vel) :
    hb ^ 2 / (2 * π) * deriv (fun en ↦ π * (en ^ 2 - md ^ 2) / (hb * vel) ^ 2) en = en / vel ^ 2 := by
  have hder : HasDerivAt (fun en ↦ π * (en ^ 2 - md ^ 2) / (hb * vel) ^ 2) _ en :=
    ((((hasDerivAt_id' _).fun_pow 2).sub_const (md ^ 2)).const_mul π).div_const ((hb * vel) ^ 2)
  rw [hder.deriv]
  field_simp
  ring

end GroupVelocityAndCyclotronMassIn
